# Orbital-specific virtuals and pair natural orbitals coincide for a diagonal pair at first order

For two electrons in the same occupied orbital i, diagonalising the first-order amplitude matrix T gives the same virtual orbitals as diagonalising the pair density. The first set are the orbital-specific virtuals (OSVs), the second the pair natural orbitals (PNOs). The density is proportional to T², and squaring could merge the eigenvalues +t and −t and so admit new eigenvectors. I believe that the positivity of the exchange matrix prevents this, because it gives all eigenvalues of T the same sign. Can this be made rigorous, and checked by machine in Lean?

## All amplitude eigenvalues have one sign

Yes. If the exchange matrix K is positive semidefinite and every virtual level lies above e_i, then −T is positive semidefinite, and T, T² and the pair density have exactly the same eigenvectors.

Let a and b label orthonormal real virtual orbitals with energies e_a and e_b, and let K_ab = (ia|ib). The first-order amplitudes are

T_ab = −K_ab / (e_a + e_b − 2e_i).

Write d_a = e_a − e_i > 0 for the gaps and D for the diagonal matrix that holds them. The denominator is d_a + d_b, so multiplying it out gives

DT + TD = −K.

Since K is symmetric, so is T. Now take an eigenvector v ≠ 0 with Tv = tv, and sandwich the equation between v and v. In the first term T acts to the right, in the second to the left, and each gives t v·Dv. Hence

v·Kv = −2t Σ_a d_a v_a².

The left side is nonnegative. The sum is positive, because all gaps are positive and some v_a is nonzero. Therefore t ≤ 0. A real symmetric matrix has an orthonormal eigenbasis, so S = −T is positive semidefinite.

Next, suppose S²v = s²v with s ≥ 0. If s > 0, set w = Sv − sv. Then

Sw = S²v − sSv = s²v − sSv = −sw,

so w·Sw = −s|w|². Positivity of S makes the left side nonnegative, which forces w = 0, that is, Sv = sv. If s = 0, then |Sv|² = v·S²v = 0, and again Sv = sv. Conversely, applying S twice turns Sv = sv into S²v = s²v.

Every eigenvalue μ of T² has the form s², because μ|v|² = |Tv|² ≥ 0. An eigenvector of T² therefore satisfies Tv = −sv with s = √μ, and is an eigenvector of T. The other direction is immediate.

The closed-shell pair density is

ρ = WᵀT + WTᵀ, with W = 2T − Tᵀ.

For symmetric T we have W = T and ρ = 2T². The factor 2 leaves the eigenvectors alone, so OSVs and PNOs agree, and amplitude eigenvalue −s corresponds to occupation 2s².

Positivity does real work here. Take two degenerate virtuals with gap 1 and the indefinite matrix K with rows (0, 1) and (1, 0). This K is a purely mathematical test case, which the Coulomb integrals of real orbitals cannot produce. Then T = −K/2 and T² is one quarter of the identity. The vector (1, 0) is an eigenvector of T², but T sends it to (0, −1/2).

## What the Lean theorems say

The virtuals are a finite type `n`, the exchange matrix is `K : Matrix n n ℝ`, and the energies are `e : n → ℝ` and `ei : ℝ`. Two hypotheses carry the physics:

- `K.PosSemidef` includes symmetry. It stands for the fact that v·Kv is the Coulomb self-repulsion of the real charge distribution formed by orbital i times the virtual v. The file assumes this property and does not derive it from integrals.
- `∀ a, ei < e a` says that every virtual lies above the occupied level, which keeps all denominators positive.

`pairAmplitude K e ei` is T, `pairDensity` is ρ, and `IsEigenvector A v` means that v is nonzero and A maps it to a real multiple of itself.

The main theorem, `osv_eq_pno`, states that −T is positive semidefinite and that, for every v, being an eigenvector of T², of the pair density and of T are equivalent. `occupation_iff_amplitude` adds the numbers: for s ≥ 0, the density acts on v as 2s² exactly when T acts on it as −s. `indefinite_exchange_counterexample` is the two-orbital example above.

The model is one diagonal pair with first-order amplitudes, a diagonal virtual Fock matrix and a finite real basis. Off-diagonal pairs ij, coupling between pairs and iterated coupled-cluster amplitudes are not treated.

```lean
import Mathlib

open Matrix

namespace DiagonalPairOrbitals

noncomputable section

variable {n : Type*} [Fintype n]

/-- First-order amplitudes `T_ab = -K_ab / (e_a + e_b - 2 e_i)` of the diagonal pair `ii`,
for orbital energies at which no denominator vanishes. -/
def pairAmplitude (K : Matrix n n ℝ) (e : n → ℝ) (ei : ℝ) : Matrix n n ℝ :=
  Matrix.of fun a b => -K a b / (e a + e b - 2 * ei)

/-- The closed-shell pair density `Wᵀ T + W Tᵀ` with `W = 2 T - Tᵀ`. -/
def pairDensity (T : Matrix n n ℝ) : Matrix n n ℝ :=
  ((2 : ℝ) • T - Tᵀ)ᵀ * T + ((2 : ℝ) • T - Tᵀ) * Tᵀ

/-- A nonzero vector of virtual-orbital coefficients that `A` maps to a multiple of itself. -/
def IsEigenvector (A : Matrix n n ℝ) (v : n → ℝ) : Prop :=
  v ≠ 0 ∧ ∃ μ : ℝ, A *ᵥ v = μ • v

omit [Fintype n] in
/-- A real positive semidefinite matrix is symmetric. -/
theorem transpose_eq_of_posSemidef {S : Matrix n n ℝ} (hS : S.PosSemidef) : Sᵀ = S := by
  ext a b
  simpa using hS.isHermitian.apply a b

omit [Fintype n] in
/-- A symmetric exchange matrix gives symmetric amplitudes. -/
theorem pairAmplitude_transpose {K : Matrix n n ℝ} (hK : Kᵀ = K) (e : n → ℝ) (ei : ℝ) :
    (pairAmplitude K e ei)ᵀ = pairAmplitude K e ei := by
  ext a b
  have h : K b a = K a b := congrFun (congrFun hK a) b
  simp only [Matrix.transpose_apply, pairAmplitude, Matrix.of_apply]
  rw [h, add_comm (e b)]

/-- For virtuals above the occupied level, the amplitudes solve `D T + T D = -K`, where `D` is the
diagonal matrix of the gaps `e_a - e_i`. -/
theorem amplitude_equation [DecidableEq n] (K : Matrix n n ℝ) {e : n → ℝ} {ei : ℝ}
    (he : ∀ a, ei < e a) :
    Matrix.diagonal (fun a => e a - ei) * pairAmplitude K e ei
      + pairAmplitude K e ei * Matrix.diagonal (fun a => e a - ei) = -K := by
  ext a b
  have hpos : 0 < e a + e b - 2 * ei := by linarith [he a, he b]
  have h := div_mul_cancel₀ (-K a b) hpos.ne'
  simp only [Matrix.add_apply, Matrix.diagonal_mul, Matrix.mul_diagonal, Matrix.neg_apply,
    pairAmplitude, Matrix.of_apply]
  linear_combination h

/-- For symmetric `K` and virtuals above the occupied level, `T v = t v` implies `v · K v = -2 t ∑
(e_a - e_i) v_a²`. -/
theorem exchange_expectation [DecidableEq n] {K : Matrix n n ℝ} (hK : Kᵀ = K) {e : n → ℝ}
    {ei : ℝ} (he : ∀ a, ei < e a) {v : n → ℝ} {t : ℝ}
    (hv : pairAmplitude K e ei *ᵥ v = t • v) :
    v ⬝ᵥ K *ᵥ v = -(2 * t * ∑ a, (e a - ei) * v a ^ 2) := by
  have hs : v ᵥ* pairAmplitude K e ei = t • v := by
    rw [← Matrix.mulVec_transpose, pairAmplitude_transpose hK, hv]
  have hd : v ⬝ᵥ (Matrix.diagonal (fun a => e a - ei) *ᵥ v)
      = ∑ a, (e a - ei) * v a ^ 2 := by
    simp only [dotProduct, Matrix.mulVec_diagonal]
    exact Finset.sum_congr rfl fun a _ => by ring
  -- sandwich the amplitude equation between `v` and `v`
  have h := congrArg (fun M : Matrix n n ℝ => v ⬝ᵥ M *ᵥ v) (amplitude_equation K he)
  simp only [Matrix.add_mulVec, Matrix.neg_mulVec, dotProduct_add, dotProduct_neg,
    ← Matrix.mulVec_mulVec] at h
  rw [hv, Matrix.mulVec_smul, dotProduct_smul,
    Matrix.dotProduct_mulVec v (pairAmplitude K e ei), hs, smul_dotProduct, hd] at h
  simp only [smul_eq_mul] at h
  linear_combination h

/-- For a positive semidefinite exchange matrix and virtuals above the occupied level, the
negative of the amplitude matrix is positive semidefinite. -/
theorem neg_pairAmplitude_posSemidef {K : Matrix n n ℝ} (hK : K.PosSemidef)
    {e : n → ℝ} {ei : ℝ} (he : ∀ a, ei < e a) : (-pairAmplitude K e ei).PosSemidef := by
  classical
  have hKt := transpose_eq_of_posSemidef hK
  have hS : (-pairAmplitude K e ei).IsHermitian := by
    ext a b
    have h := congrFun (congrFun (pairAmplitude_transpose hKt e ei) a) b
    simpa using h
  refine hS.posSemidef_iff_eigenvalues_nonneg.mpr fun i => ?_
  have hi := hS.mulVec_eigenvectorBasis i
  have hne : (hS.eigenvectorBasis i).ofLp ≠ 0 := fun h =>
    hS.eigenvectorBasis.orthonormal.ne_zero i (PiLp.ext fun a => congrFun h a)
  generalize (hS.eigenvectorBasis i).ofLp = v at hi hne
  have hv : pairAmplitude K e ei *ᵥ v = (-hS.eigenvalues i) • v := by
    rw [neg_smul, ← hi, Matrix.neg_mulVec, neg_neg]
  have hexp := exchange_expectation hKt he hv
  have hnn : 0 ≤ v ⬝ᵥ K *ᵥ v := by
    simpa only [star_trivial] using hK.dotProduct_mulVec_nonneg v
  -- the gaps weighted by `v_a²` have a positive sum, which fixes the sign of the eigenvalue
  obtain ⟨a, ha⟩ := Function.ne_iff.mp hne
  have hpos : 0 < ∑ a, (e a - ei) * v a ^ 2 :=
    Finset.sum_pos' (fun b _ => mul_nonneg (sub_pos.2 (he b)).le (sq_nonneg _))
      ⟨a, Finset.mem_univ a, mul_pos (sub_pos.2 (he a)) (sq_pos_of_ne_zero ha)⟩
  exact not_lt.mp fun hneg => by nlinarith [mul_pos (neg_pos.mpr hneg) hpos]

/-- For positive semidefinite `S` and `s ≥ 0`, the equations `S² v = s² v` and `S v = s v`
have the same solutions. -/
theorem sq_mulVec_iff {S : Matrix n n ℝ} (hS : S.PosSemidef) {s : ℝ} (hs : 0 ≤ s)
    (v : n → ℝ) : (S * S) *ᵥ v = s ^ 2 • v ↔ S *ᵥ v = s • v := by
  constructor
  · intro h
    rcases hs.eq_or_lt with h0 | hpos
    · subst h0
      have hz : (S *ᵥ v) ⬝ᵥ (S *ᵥ v) = 0 := by
        rw [Matrix.dotProduct_mulVec, ← Matrix.mulVec_transpose,
          transpose_eq_of_posSemidef hS, Matrix.mulVec_mulVec, h]
        simp
      rw [dotProduct_self_eq_zero.mp hz, zero_smul]
    · -- the remainder `S v - s v` would have the negative eigenvalue `-s`
      have hw : S *ᵥ (S *ᵥ v - s • v) = (-s) • (S *ᵥ v - s • v) := by
        rw [Matrix.mulVec_sub, Matrix.mulVec_smul, Matrix.mulVec_mulVec, h]
        module
      have hnn := hS.dotProduct_mulVec_nonneg (S *ᵥ v - s • v)
      rw [star_trivial, hw, dotProduct_smul, smul_eq_mul] at hnn
      have hsq : 0 ≤ (S *ᵥ v - s • v) ⬝ᵥ (S *ᵥ v - s • v) :=
        Finset.sum_nonneg fun a _ => mul_self_nonneg _
      have hz : (S *ᵥ v - s • v) ⬝ᵥ (S *ᵥ v - s • v) = 0 := by nlinarith
      exact sub_eq_zero.mp (dotProduct_self_eq_zero.mp hz)
  · intro h
    rw [← Matrix.mulVec_mulVec, h, Matrix.mulVec_smul, h, smul_smul, sq]

/-- Multiplying a matrix by a nonzero number does not change its eigenvectors. -/
theorem isEigenvector_smul_iff {c : ℝ} (hc : c ≠ 0) (A : Matrix n n ℝ) (v : n → ℝ) :
    IsEigenvector (c • A) v ↔ IsEigenvector A v := by
  constructor
  · rintro ⟨hv, μ, h⟩
    exact ⟨hv, c⁻¹ * μ, by rw [mul_smul, ← h, Matrix.smul_mulVec, inv_smul_smul₀ hc]⟩
  · rintro ⟨hv, μ, h⟩
    exact ⟨hv, c * μ, by rw [Matrix.smul_mulVec, h, mul_smul]⟩

/-- For symmetric amplitudes the pair density is `2 T²`. -/
theorem pairDensity_of_symm {T : Matrix n n ℝ} (hT : Tᵀ = T) :
    pairDensity T = (2 : ℝ) • (T * T) := by
  have h : (2 : ℝ) • T - T = T := by module
  rw [pairDensity, hT, h, hT]
  module

/-- For positive semidefinite `K`, virtuals above the occupied level and `s ≥ 0`, the pair density
acts on a vector as `2 s²` if and only if the amplitude matrix acts on it as `-s`. -/
theorem occupation_iff_amplitude {K : Matrix n n ℝ} (hK : K.PosSemidef) {e : n → ℝ} {ei : ℝ}
    (he : ∀ a, ei < e a) {s : ℝ} (hs : 0 ≤ s) (v : n → ℝ) :
    pairDensity (pairAmplitude K e ei) *ᵥ v = (2 * s ^ 2) • v
      ↔ pairAmplitude K e ei *ᵥ v = (-s) • v := by
  have h := sq_mulVec_iff (neg_pairAmplitude_posSemidef hK he) hs v
  rw [neg_mul_neg, Matrix.neg_mulVec, neg_eq_iff_eq_neg] at h
  rw [pairDensity_of_symm (pairAmplitude_transpose (transpose_eq_of_posSemidef hK) e ei),
    Matrix.smul_mulVec, mul_smul, neg_smul, ← h]
  exact (smul_right_injective (n → ℝ) (two_ne_zero : (2 : ℝ) ≠ 0)).eq_iff

/-- For positive semidefinite `K` and virtuals above the occupied level, `-T` is positive
semidefinite, and `T` (orbital-specific virtuals), `T²` and the pair density (pair natural orbitals)
have the same eigenvectors. -/
theorem osv_eq_pno {K : Matrix n n ℝ} (hK : K.PosSemidef) {e : n → ℝ} {ei : ℝ}
    (he : ∀ a, ei < e a) :
    (-pairAmplitude K e ei).PosSemidef ∧ ∀ v : n → ℝ,
      (IsEigenvector (pairAmplitude K e ei * pairAmplitude K e ei) v
        ↔ IsEigenvector (pairAmplitude K e ei) v) ∧
      (IsEigenvector (pairDensity (pairAmplitude K e ei)) v
        ↔ IsEigenvector (pairAmplitude K e ei) v) := by
  have hT := pairAmplitude_transpose (transpose_eq_of_posSemidef hK) e ei
  have hS := neg_pairAmplitude_posSemidef hK he
  have hD := pairDensity_of_symm hT
  generalize pairAmplitude K e ei = T at hT hS hD ⊢
  have key : ∀ v : n → ℝ, IsEigenvector (T * T) v ↔ IsEigenvector T v := by
    intro v
    constructor
    · rintro ⟨hv, μ, h⟩
      -- the eigenvalue of `T²` is nonnegative, since `μ |v|² = |T v|²`
      have hnorm : (T *ᵥ v) ⬝ᵥ (T *ᵥ v) = μ * (v ⬝ᵥ v) := by
        rw [Matrix.dotProduct_mulVec, ← Matrix.mulVec_transpose, hT,
          Matrix.mulVec_mulVec, h, smul_dotProduct, smul_eq_mul]
      have h1 : 0 ≤ (T *ᵥ v) ⬝ᵥ (T *ᵥ v) := Finset.sum_nonneg fun a _ => mul_self_nonneg _
      have h2 : 0 ≤ v ⬝ᵥ v := Finset.sum_nonneg fun a _ => mul_self_nonneg _
      have h3 : 0 < v ⬝ᵥ v :=
        lt_of_le_of_ne h2 fun h0 => hv (dotProduct_self_eq_zero.mp h0.symm)
      have hμ : 0 ≤ μ := not_lt.mp fun hneg => by
        nlinarith [mul_pos (neg_pos.mpr hneg) h3]
      have hroot := (sq_mulVec_iff hS (Real.sqrt_nonneg μ) v).mp (by
        rw [neg_mul_neg, Real.sq_sqrt hμ, h])
      rw [Matrix.neg_mulVec, neg_eq_iff_eq_neg, ← neg_smul] at hroot
      exact ⟨hv, _, hroot⟩
    · rintro ⟨hv, μ, h⟩
      exact ⟨hv, μ * μ, by rw [← Matrix.mulVec_mulVec, h, Matrix.mulVec_smul, h, smul_smul]⟩
  refine ⟨hS, fun v => ⟨key v, ?_⟩⟩
  rw [hD, isEigenvector_smul_iff two_ne_zero, key v]

/-- For the unphysical, indefinite `K` with rows `(0, 1)` and `(1, 0)` on two degenerate virtuals,
the first virtual is an eigenvector of `T²` but not of `T`. -/
theorem indefinite_exchange_counterexample :
    IsEigenvector (pairAmplitude !![0, 1; 1, 0] (fun _ : Fin 2 => 1) 0
        * pairAmplitude !![0, 1; 1, 0] (fun _ : Fin 2 => 1) 0) ![1, 0] ∧
      ¬ IsEigenvector (pairAmplitude !![0, 1; 1, 0] (fun _ : Fin 2 => 1) 0) ![1, 0] := by
  have hT : pairAmplitude !![0, 1; 1, 0] (fun _ : Fin 2 => 1) 0
      = !![0, -1 / 2; -1 / 2, 0] := by
    ext i j
    fin_cases i <;> fin_cases j <;> norm_num [pairAmplitude]
  rw [hT]
  refine ⟨⟨fun h => ?_, 1 / 4, ?_⟩, ?_⟩
  · have h0 := congrFun h 0
    simp at h0
  · ext i
    fin_cases i <;> norm_num [Matrix.mulVec, dotProduct, Matrix.mul_apply, Fin.sum_univ_succ]
  · rintro ⟨_, μ, h⟩
    have h1 := congrFun h 1
    norm_num [Matrix.mulVec, dotProduct, Fin.sum_univ_succ] at h1

end

end DiagonalPairOrbitals
```

```lean
#print axioms DiagonalPairOrbitals.occupation_iff_amplitude
#print axioms DiagonalPairOrbitals.osv_eq_pno
#print axioms DiagonalPairOrbitals.indefinite_exchange_counterexample
```

```
'DiagonalPairOrbitals.occupation_iff_amplitude' depends on axioms: [propext, Classical.choice, Quot.sound]
'DiagonalPairOrbitals.osv_eq_pno' depends on axioms: [propext, Classical.choice, Quot.sound]
'DiagonalPairOrbitals.indefinite_exchange_counterexample' depends on axioms: [propext, Classical.choice, Quot.sound]
```

## From the amplitude equation to the shared eigenvectors

`transpose_eq_of_posSemidef` and `pairAmplitude_transpose` supply the symmetry of K and T. `amplitude_equation` proves DT + TD = −K entry by entry; the positive denominator is what allows the division to be cancelled.

`exchange_expectation` is the sandwich step. It applies `fun M => v ⬝ᵥ M *ᵥ v` to both sides of the amplitude equation, then uses `hv` where T acts to the right and `hs` where it acts to the left. `neg_pairAmplitude_posSemidef` combines this identity with the positive weighted sum `hpos` to fix the sign of each eigenvalue.

`sq_mulVec_iff` is the square-root argument, with the cases s = 0 and s > 0 separated by `rcases`. In the second case `hw` is the equation Sw = −sw, and `hz` concludes that |w|² = 0.

`pairDensity_of_symm` reduces the density to 2T², and `isEigenvector_smul_iff` removes the factor 2. In `osv_eq_pno`, the inner statement `key` first shows μ ≥ 0 from `hnorm`, then applies `sq_mulVec_iff` to −T with s = √μ. The counterexample is settled by computing the matrix entries.

## The lemma that turns eigenvalues into positivity

The proof turns on Mathlib's `posSemidef_iff_eigenvalues_nonneg`. Positive semidefiniteness is a condition on every vector, while the sandwich identity gives a sign only for eigenvectors of T. For a Hermitian matrix, this lemma says that checking the eigenvalues is enough, so the spectral theorem enters in a single line.

After that line the goal is 0 ≤ `hS.eigenvalues i` for an arbitrary index i. Mathlib also provides the matching vector `hS.eigenvectorBasis i`, and `mulVec_eigenvectorBasis` gives its eigenvalue equation. The basis vector lives in Euclidean space, whereas `*ᵥ` acts on plain functions, and `.ofLp` passes from one to the other. The `generalize` step then forgets where the vector came from and keeps only two properties: it is nonzero, and it satisfies the eigenvalue equation. Those are exactly what the derivation by hand uses.

## Diagonalising T in a local correlation code

In a local MP2 or coupled-cluster program, the occupied orbitals are localised and e_i is typically the diagonal Fock element of orbital i. With semicanonical amplitudes of the form above, the result applies to each diagonal pair separately, and one symmetric diagonalisation serves both purposes:

1. Build K_ab, for instance from density-fitted factors as K_ab = Σ_P B_aP B_bP. With real factors this is positive semidefinite by construction.
2. Divide by the denominators to obtain T.
3. Diagonalise T with a symmetric eigensolver. In ascending order, the eigenvalues −s run from the largest occupation 2s² to the smallest.
4. Keep the orbitals above the threshold. An occupation cutoff τ is the same as an amplitude cutoff s = √(τ/2), so τ = 10⁻⁸ corresponds to s ≈ 7.1 × 10⁻⁵.

Working with T also preserves small eigenvalues better than forming T² first: in double precision, squaring buries values of s below roughly 10⁻⁸ of the largest one in rounding error. A clearly positive eigenvalue of T means that K is not positive semidefinite, that some virtual does not lie above e_i, or that T was computed wrongly. If several eigenvalues are equal, two diagonalisations may return different bases of the same eigenspace, so a comparison of OSVs with PNOs should then compare the subspaces.
